import Mathlib

/-!
# Thompson energy distribution and the shortest bias pulse for sputtered Al⁺ ions

Al⁺ ions leave a sputtering target at one instant t₀ and fly along its normal to a substrate, without collisions or fields. Their kinetic energy En is assumed to follow the Thompson flux law f(En) = 2·Us·En/(En + Us)³, where Us is the binding energy. Let τ be the flight time of an ion with energy Us. In the scaled time x = (t − t₀)/τ, the arrival rate per ion is p(x) = 4x/(1 + x²)³. The shortest substrate bias pulse that captures a given fraction of the ions opens at scaled time a and closes at scaled time b, with p(a) = p(b). The symbol k stands for the ratio (1 + b²)/(1 + a²), so the condition of equal rates reads b = k³a. The theorems check one calculus step and one algebra step of this model.
-/

open Real

namespace ThompsonEnergyDistributionAndTheShortest

/-- For positive kinetic energy En and binding energy Us, the derivative of (En/(En + Us))² with respect to En is the Thompson flux law 2·Us·En/(En + Us)³. -/
theorem thompson_law_is_derivative_of_squared_energy_ratio (En Us : ℝ) (hEn : 0 < En) (hUs : 0 < Us) :
    deriv (fun En ↦ (En / (En + Us)) ^ 2) En = 2 * Us * En / (En + Us) ^ 3 := by
  have hder : HasDerivAt (fun En ↦ (En / (En + Us)) ^ 2) _ En :=
    ((hasDerivAt_id' _).fun_div ((hasDerivAt_id' _).add_const Us) (by positivity)).fun_pow 2
  rw [hder.deriv]
  grind

/-- For k > 0, the squared scaled opening and closing times a² = 1/(k + k² + k³ + k⁴ + k⁵) and b² = k⁶a² satisfy (1 + b²)/(1 + a²) = k. -/
theorem parametrized_pulse_edges_have_ratio_k (k : ℝ) (hk : 0 < k) :
    (1 + k ^ 6 / (k + k ^ 2 + k ^ 3 + k ^ 4 + k ^ 5)) / (1 + 1 / (k + k ^ 2 + k ^ 3 + k ^ 4 + k ^ 5)) = k := by
  field_simp
  ring

end ThompsonEnergyDistributionAndTheShortest
